import Mathlib

/-!
# Sensitivity of a cyclic cobalt recess to a dip timing error

Cobalt is recessed in Ns cycles, each a peroxide dip of duration ts followed by an acid strip. By assumption, a dip oxidizes a metal thickness ds·log(1 + ts/taus), where ds is the growth law's thickness prefactor, taus its time constant, and log the natural logarithm. The strip removes all the oxide and no metal, and every cycle starts from the same bare surface. The total recess is therefore R = Ns·ds·log(1 + ts/taus).

Write x = ts/taus. If every dip has the same fractional timing error es, lasting ts·(1 + es), the recess shifts by the fraction ΔR/R = log(1 + es·x/(1 + x))/log(1 + x). The sensitivity S is defined by ΔR/R = S·es to first order in es. The quantities ts, taus, ds, Ns and x are positive.
-/

open Real

namespace SensitivityOfACyclicCobaltRecess

/-- The derivative of the metal thickness oxidized in one dip with respect to the dip duration ts is ds/(ts + taus). -/
theorem metal_consumption_rate (ts taus ds : ℝ) (hts : 0 < ts) (htaus : 0 < taus) (hds : 0 < ds) :
    deriv (fun ts ↦ ds * log (1 + ts / taus)) ts = ds / (ts + taus) := by
  have hder : HasDerivAt (fun ts ↦ ds * log (1 + ts / taus)) _ ts :=
    ((((hasDerivAt_id' _).div_const taus).const_add 1).log (by positivity)).const_mul ds
  rw [hder.deriv]
  field_simp
  ring

/-- The derivative of the fractional recess shift ΔR/R with respect to the fractional timing error es, at es = 0, is x/((1 + x)·log(1 + x)). This is the sensitivity S. -/
theorem sensitivity_from_fractional_recess_shift (x : ℝ) (hx : 0 < x) (hne : log (1 + x) ≠ 0) (hne1 : (1 + x) * log (1 + x) ≠ 0) :
    deriv (fun es ↦ log (1 + es * x / (1 + x)) / log (1 + x)) 0 = x / ((1 + x) * log (1 + x)) := by
  have hder : HasDerivAt (fun es ↦ log (1 + es * x / (1 + x)) / log (1 + x)) _ 0 :=
    (((((hasDerivAt_id' _).mul_const x).div_const (1 + x)).const_add 1).log (by positivity)).div_const (log (1 + x))
  rw [hder.deriv]
  field_simp
  ring

/-- The relative sensitivity ts·(∂R/∂ts)/R of the total recess to the dip duration equals (ts/(ts + taus))/log(1 + ts/taus), which contains neither the cycle count Ns nor the prefactor ds. -/
theorem relative_sensitivity_of_recess_to_dip_duration (ts taus ds Ns : ℝ) (hts : 0 < ts) (htaus : 0 < taus) (hds : 0 < ds) (hNs : 0 < Ns)
    (hne : Ns * ds * log (1 + ts / taus) ≠ 0) (hne1 : log (1 + ts / taus) ≠ 0) :
    ts * deriv (fun ts ↦ Ns * ds * log (1 + ts / taus)) ts / (Ns * ds * log (1 + ts / taus)) = ts / (ts + taus) / log (1 + ts / taus) := by
  have hder : HasDerivAt (fun ts ↦ Ns * ds * log (1 + ts / taus)) _ ts :=
    ((((hasDerivAt_id' _).div_const taus).const_add 1).log (by positivity)).const_mul (Ns * ds)
  rw [hder.deriv]
  field_simp
  ring

/-- The derivative of the sensitivity S = x/((1 + x)·log(1 + x)) with respect to the scaled dip duration x is (log(1 + x) − x)/((1 + x)²·(log(1 + x))²). -/
theorem derivative_of_sensitivity_in_scaled_dip_duration (x : ℝ) (hx : 0 < x) (hne : (1 + x) * log (1 + x) ≠ 0)
    (hne1 : (1 + x) ^ 2 * (log (1 + x)) ^ 2 ≠ 0) :
    deriv (fun x ↦ x / ((1 + x) * log (1 + x))) x = (log (1 + x) - x) / ((1 + x) ^ 2 * (log (1 + x)) ^ 2) := by
  have hder : HasDerivAt (fun x ↦ x / ((1 + x) * log (1 + x))) _ x :=
    (hasDerivAt_id' _).fun_div (((hasDerivAt_id' _).const_add 1).fun_mul (((hasDerivAt_id' _).const_add 1).log (by positivity))) hne
  rw [hder.deriv]
  field_simp
  ring

end SensitivityOfACyclicCobaltRecess
